import Mathlib

/-!
# Scharfetter–Gummel flux with a constant Einstein factor

Electrons in a semiconductor move by diffusion and drift along a mesh edge between two nodes. Temperature, mobility and effective density of states are constant on the edge, the electrostatic potential is linear, and the generalised Einstein factor is replaced by one number gs. The position s is the distance from the left node divided by the edge length. The electron densities nl at the left node, nr at the right node and prof at s are divided by the effective density of states. With V_T = k_BT/q the thermal voltage, a is the potential at the right node minus that at the left, divided by gs·V_T; it is taken as positive. The Bernoulli function B(z) = z/(eᶻ − 1) gives the coefficients Bp = B(a) and Bm = B(−a). The scaled flux is gs times the derivative of the density with respect to s, minus gs·a times the density.
-/

open Real

namespace ScharfetterGummelFluxWithAConstant

/-- For the density profile nl + (nr − nl)(e^(a·s) − 1)/(e^a − 1), the scaled flux at position s equals the Scharfetter–Gummel expression gs·(nr·Bp − nl·Bm). -/
theorem flux_of_exponential_profile_eq_scharfetter_gummel (s a gs nl nr Bm Bp prof : ℝ) (hs : 0 < s) (ha : 0 < a) (hgs : 0 < gs) (hnl : 0 < nl)
    (hnr : 0 < nr) (hne : 1 - exp (-a) ≠ 0) (hne1 : exp a - 1 ≠ 0)
    (eBm : Bm = a / (1 - exp (-a))) (eBp : Bp = a / (exp a - 1))
    (eprof : prof = nl + (nr - nl) * (exp (a * s) - 1) / (exp a - 1)) :
    gs * deriv (fun s ↦ nl + (nr - nl) * (exp (a * s) - 1) / (exp a - 1)) s - gs * a * prof = gs * (nr * Bp - nl * Bm) := by
  subst eprof eBp eBm
  have hder : HasDerivAt (fun s ↦ nl + (nr - nl) * (exp (a * s) - 1) / (exp a - 1)) _ s :=
    (((((hasDerivAt_id' _).const_mul a).exp.sub_const 1).const_mul (nr - nl)).div_const (exp a - 1)).const_add nl
  rw [hder.deriv]
  simp only [Real.exp_add, Real.exp_sub, Real.exp_neg]
  field_simp
  ring

/-- If the density at the right node is e^a times that at the left node, the two terms of the Scharfetter–Gummel flux are equal and cancel. -/
theorem scharfetter_gummel_terms_cancel_at_exponential_density_ratio (a nl Bm Bp : ℝ) (ha : 0 < a) (hnl : 0 < nl) (hne : 1 - exp (-a) ≠ 0)
    (hne1 : exp a - 1 ≠ 0) (eBm : Bm = a / (1 - exp (-a))) (eBp : Bp = a / (exp a - 1)) :
    nl * exp a * Bp = nl * Bm := by
  subst eBp eBm
  simp only [Real.exp_add, Real.exp_sub, Real.exp_neg]
  field_simp

end ScharfetterGummelFluxWithAConstant
